import Mathlib

/-!
# Phonon softening in constrained DFPT: wave vector and choice of target bands

In constrained density functional perturbation theory, target bands with static response −N screen a phonon with partially screened frequency ω_p, vertex g_p and electron interaction U_p, giving the frequency ω. The model has three identical bands, with N, ω_p and g_p independent of wave vector.

The softening s = 1 − ω²/ω_p² is taken as given: s = Es/(Ss + U_p) = lam/(1 + u). Here Ss = 1/N is the band stiffness, Es = 2g_p²/(ħω_p) the coupling energy, u = U_p·N the dimensionless interaction and lam = Es·N the dimensionless coupling.

For the breathing mode, U_p = ks/qq², where qq is the wave vector's magnitude and ks = 3e²/(ε₀ε_rΩ), with relative permittivity ε_r and cell volume Ω.

Moving a fraction y of the target response into the partial screening leaves ω unchanged and lowers ω_p² by the relative amount y·lam/(1 + y·u), also taken as given.
-/

open Real

namespace PhononSofteningInConstrainedDfptWave

/-- For positive Ss, ks, qq and Es, the breathing-mode softening Es/(Ss + ks/qq²) equals the dimensionless coupling Es/Ss times qq²/(qq² + ks/Ss), where ks/Ss is the squared screening wave vector. -/
theorem breathing_mode_softening_wave_vector_form (Ss ks qq Es : ℝ) (hSs : 0 < Ss) (hks : 0 < ks) (hqq : 0 < qq) (hEs : 0 < Es) :
    Es / (Ss + ks / qq ^ 2) = Es / Ss * qq ^ 2 / (qq ^ 2 + ks / Ss) := by
  field_simp

/-- For positive u and lam, at the fraction y = 1/(2 + u) the softening y·lam/(1 + y·u) moved into the partially screened frequency is half of the total softening lam/(1 + u). -/
theorem fraction_one_over_two_plus_u_carries_half_the_softening (u lam : ℝ) (hu : 0 < u) (hlam : 0 < lam) :
    1 / (2 + u) * lam / (1 + 1 / (2 + u) * u) / (lam / (1 + u)) = 1 / 2 := by
  field_simp
  ring

end PhononSofteningInConstrainedDfptWave
